import Mathlib

/-!
# Flow factor of a channel with unequal wall slip

A pressure gradient drives a Newtonian fluid through the gap h between two parallel walls with slip lengths a and b. The gap is much smaller than the plate width, fluid inertia is negligible, the walls have no tangential motion, and the slip conditions are linear. The flow factor Fs is the flux divided by the flux without slip at the same gap, viscosity and pressure gradient. Fd is the same factor written in the ratios x = a/h and y = b/h. The effective slip length ell is the slip length that two equal walls would need for the same flow factor at the same gap, so that Fs = 1 + 6·ell/h.
-/

open Real

namespace FlowFactorOfAChannelWith

/-- The flow factor equals 1 + 3(a + b)/h, which depends only on the mean slip length and the gap, minus a mismatch term proportional to (a − b)². -/
theorem flow_factor_eq_mean_part_sub_mismatch_part (a b h Fs : ℝ) (ha : 0 < a) (hb : 0 < b) (hh : 0 < h)
    (eFs : Fs = (h ^ 2 + 4 * h * (a + b) + 12 * a * b) / (h * (h + a + b))) :
    Fs = 1 + 3 * (a + b) / h - 3 * (a - b) ^ 2 / (h * (h + a + b)) := by
  subst eFs
  field_simp
  ring

/-- If both walls have slip length a, the flow factor is 1 + 6a/h. -/
theorem flow_factor_of_equal_slip_lengths (a h : ℝ) (ha : 0 < a) (hh : 0 < h) :
    (h ^ 2 + 4 * h * (a + a) + 12 * a * a) / (h * (h + a + a)) = 1 + 6 * a / h := by
  field_simp
  ring

/-- The flow factor differs from 4 by 3(4ab − h²)/(h(h + a + b)). -/
theorem flow_factor_sub_four (a b h Fs : ℝ) (ha : 0 < a) (hb : 0 < b) (hh : 0 < h)
    (eFs : Fs = (h ^ 2 + 4 * h * (a + b) + 12 * a * b) / (h * (h + a + b))) :
    Fs - 4 = 3 * (4 * a * b - h ^ 2) / (h * (h + a + b)) := by
  subst eFs
  field_simp
  ring

/-- The effective slip length is the arithmetic mean of the two slip lengths minus (a − b)²/(2(h + a + b)). -/
theorem effective_slip_length_eq_mean_sub_mismatch (a b h Fs ell : ℝ) (ha : 0 < a) (hb : 0 < b) (hh : 0 < h)
    (eFs : Fs = (h ^ 2 + 4 * h * (a + b) + 12 * a * b) / (h * (h + a + b)))
    (eell : ell = h * (Fs - 1) / 6) :
    ell = (a + b) / 2 - (a - b) ^ 2 / (2 * (h + a + b)) := by
  subst eell eFs
  field_simp
  ring

/-- At the gap h = a + b, the effective slip length lies halfway between the arithmetic and the harmonic mean of the two slip lengths. -/
theorem effective_slip_length_at_gap_eq_sum_of_slip_lengths (a b : ℝ) (ha : 0 < a) (hb : 0 < b) :
    (a + b) * (((a + b) ^ 2 + 4 * (a + b) * (a + b) + 12 * a * b) / ((a + b) * (a + b + a + b)) - 1) / 6 = ((a + b) / 2 + 2 * a * b / (a + b)) / 2 := by
  field_simp
  ring

/-- In terms of the slip ratios, the flow factor equals 4 + 12y minus the term 3(1 + 2y)²/(1 + x + y). Only this last term contains x. -/
theorem flow_factor_eq_four_add_twelve_y_sub_remainder (x y Fd : ℝ) (hx : 0 < x) (hy : 0 < y)
    (eFd : Fd = (1 + 4 * (x + y) + 12 * x * y) / (1 + x + y)) :
    Fd = 4 + 12 * y - 3 * (1 + 2 * y) ^ 2 / (1 + x + y) := by
  subst eFd
  field_simp
  ring

/-- The derivative of the flow factor with respect to x at fixed y, taken at x = 0, is 3(1 + 2y)²/(1 + y)². -/
theorem deriv_flow_factor_at_zero_slip_ratio (y : ℝ) (hy : 0 < y) (hne : 1 + 0 + y ≠ 0) :
    deriv (fun x ↦ (1 + 4 * (x + y) + 12 * x * y) / (1 + x + y)) 0 = 3 * (1 + 2 * y) ^ 2 / (1 + y) ^ 2 := by
  have hder : HasDerivAt (fun x ↦ (1 + 4 * (x + y) + 12 * x * y) / (1 + x + y)) _ 0 :=
    (((((hasDerivAt_id' _).add_const y).const_mul 4).const_add 1).fun_add (((hasDerivAt_id' _).const_mul 12).mul_const y)).fun_div (((hasDerivAt_id' _).const_add 1).add_const y) (by positivity)
  rw [hder.deriv]
  ring

end FlowFactorOfAChannelWith
